import Mathlib

/-!
# Common-source inductance of a MOSFET from turn-on time constants

A MOSFET with constant transconductance g, input capacitance Cg, threshold voltage Vt and common-source inductance L is switched on by a drive voltage Vd. The drain stays clamped, and gate current in L is neglected. In this model the drain current rises exponentially to the plateau Ix = g(Vd − Vt), with time constant τ = R·Cg + g·L for gate-loop resistance R. Its slope is bounded by (Vd − Vt)/L.

Time constants ta and tb are measured at resistances Ra and Rb, taken as exact. The time constants have independent errors, each with standard uncertainty ut. The line through both points meets R = 0 at bf = (Rb·ta − Ra·tb)/(Rb − Ra), giving the inferred inductance Lf = bf(Vd − Vt)/Ix. The symbol r is an additional gate resistance not counted in Ra and Rb.
-/

open Real

namespace CommonSourceInductanceOfAMosfet

/-- The squared partial derivatives of the intercept (Rb·ta − Ra·tb)/(Rb − Ra) with respect to ta and tb, summed and multiplied by ut², give the propagated variance ut²(Ra² + Rb²)/(Rb − Ra)². -/
theorem propagated_variance_of_intercept (Ra Rb ta tb ut : ℝ) (hRa : 0 < Ra) (hRb : 0 < Rb) (hta : 0 < ta) (htb : 0 < tb)
    (hut : 0 < ut) (hne : Rb - Ra ≠ 0) (hne1 : (Rb - Ra) ^ 2 ≠ 0) :
    ((deriv (fun ta ↦ (Rb * ta - Ra * tb) / (Rb - Ra)) ta) ^ 2 + (deriv (fun tb ↦ (Rb * ta - Ra * tb) / (Rb - Ra)) tb) ^ 2) * ut ^ 2 = ut ^ 2 * (Ra ^ 2 + Rb ^ 2) / (Rb - Ra) ^ 2 := by
  have hder1 : HasDerivAt (fun ta ↦ (Rb * ta - Ra * tb) / (Rb - Ra)) _ ta :=
    (((hasDerivAt_id' _).const_mul Rb).sub_const (Ra * tb)).div_const (Rb - Ra)
  have hder2 : HasDerivAt (fun tb ↦ (Rb * ta - Ra * tb) / (Rb - Ra)) _ tb :=
    (((hasDerivAt_id' _).const_mul Ra).const_sub (Rb * ta)).div_const (Rb - Ra)
  rw [hder1.deriv, hder2.deriv]
  field_simp
  ring

/-- If the time constants arise from true resistances Ra + r and Rb + r but the intercept is computed with Ra and Rb, the inferred inductance, intercept divided by g, is L + r·Cg/g. -/
theorem omitted_gate_resistance_inflates_inferred_inductance (g Cg L Ra Rb r : ℝ) (hg : 0 < g) (hCg : 0 < Cg) (hL : 0 < L) (hRa : 0 < Ra)
    (hRb : 0 < Rb) (hr : 0 < r) (hne : Rb - Ra ≠ 0) :
    (Rb * ((Ra + r) * Cg + g * L) - Ra * ((Rb + r) * Cg + g * L)) / (Rb - Ra) / g = L + r * Cg / g := by
  field_simp
  ring

/-- The inferred limit on the current slope, (Vd − Vt)/Lf, equals the plateau current divided by the intercept, Ix/bf. The factor Vd − Vt cancels. -/
theorem inferred_slope_limit_eq_plateau_over_intercept (Vd Vt Ra Rb ta tb Ix bf Lf : ℝ) (hVd : 0 < Vd) (hVt : 0 < Vt) (hRa : 0 < Ra)
    (hRb : 0 < Rb) (hta : 0 < ta) (htb : 0 < tb) (hIx : 0 < Ix) (hne : Rb - Ra ≠ 0)
    (hne1 : Lf ≠ 0) (hne2 : bf ≠ 0) (ebf : bf = (Rb * ta - Ra * tb) / (Rb - Ra))
    (eLf : Lf = bf * (Vd - Vt) / Ix) :
    (Vd - Vt) / Lf = Ix / bf := by
  subst eLf ebf
  grind

end CommonSourceInductanceOfAMosfet
